import Mathlib

/-!
# Linear-response and state-specific solvent shifts in an Onsager cavity

A solute is a point dipole centred in a spherical cavity of radius a within a linear dielectric (atomic units). At relative permittivity ep, a dipole mu creates the reaction field g·mu, with g = 2(ep−1)/((2ep+1)a³); gs and gf are g for the static and optical permittivities. The slow polarisation stays frozen, equilibrated to the initial dipole (mx, my), while the fast polarisation follows the dipole change (dx, dy); Wn is the resulting solvation free energy.

For a two-state solute with rigid dipoles along one axis, w is the vacuum excitation energy, mx the ground-state dipole, dx the excited-state minus ground-state dipole, and tx the transition dipole. A superposition with excited-state weight p has, relative to p = 0, the phase-averaged free energy

G(p) = p(w − gs·mx·dx) − gf·p²·dx²/2 − gf·p(1−p)·tx².
-/

open Real

namespace LinearResponseAndStateSpecificSolvent

/-- At the cavity wall, the cos θ coefficient of the inner potential (dipole plus reaction field), mu/a² − g·mu·a, equals that of the outer potential, 3mu/((2ep+1)a²). Here θ is the polar angle measured from the dipole. -/
theorem potential_continuous_at_cavity_wall (ep a mu : ℝ) (hep : 0 < ep) (ha : 0 < a) (hmu : 0 < mu) :
    mu / a ^ 2 - 2 * (ep - 1) / ((2 * ep + 1) * a ^ 3) * mu * a = 3 * mu / ((2 * ep + 1) * a ^ 2) := by
  field_simp
  ring

/-- For dipoles in a plane, the solvation free energy Wn with frozen slow polarisation, minus the equilibrium value −gs·((mx+dx)² + (my+dy)²)/2 for the final dipole, equals the reorganisation energy (gs − gf)(dx² + dy²)/2. -/
theorem excess_free_energy_eq_reorganisation_energy (gs gf mx my dx dy Wn : ℝ) (hgs : 0 < gs) (hgf : 0 < gf)
    (eWn : Wn = (-gs) * (mx ^ 2 + my ^ 2) / 2 - gs * (mx * dx + my * dy) - gf * (dx ^ 2 + dy ^ 2) / 2) :
    Wn + gs * ((mx + dx) ^ 2 + (my + dy) ^ 2) / 2 = (gs - gf) * (dx ^ 2 + dy ^ 2) / 2 := by
  subst eWn
  ring

/-- The derivative of the phase-averaged free energy G(p) with respect to p at p = 0 is w − gs·mx·dx − gf·tx², the first-order expression for the linear-response excitation energy. -/
theorem tangent_slope_eq_linear_response_energy (gs gf w mx dx tx : ℝ) (hgs : 0 < gs) (hgf : 0 < gf) (hw : 0 < w) :
    deriv (fun p ↦ p * (w - gs * mx * dx) - gf * p ^ 2 * dx ^ 2 / 2 - gf * p * (1 - p) * tx ^ 2) 0 = w - gs * mx * dx - gf * tx ^ 2 := by
  have hder : HasDerivAt (fun p ↦ p * (w - gs * mx * dx) - gf * p ^ 2 * dx ^ 2 / 2 - gf * p * (1 - p) * tx ^ 2) _ 0 :=
    (((hasDerivAt_id' _).mul_const (w - gs * mx * dx)).fun_sub (((((hasDerivAt_id' _).fun_pow 2).const_mul gf).mul_const (dx ^ 2)).div_const 2)).fun_sub ((((hasDerivAt_id' _).const_mul gf).fun_mul ((hasDerivAt_id' _).const_sub 1)).mul_const (tx ^ 2))
  rw [hder.deriv]
  ring

/-- The difference G(1) − G(0) of the phase-averaged free energy is w − gs·mx·dx − gf·dx²/2, the first-order expression for the state-specific excitation energy. It does not contain the transition dipole tx. -/
theorem chord_slope_eq_state_specific_energy (gs gf w mx dx tx : ℝ) (hgs : 0 < gs) (hgf : 0 < gf) (hw : 0 < w) :
    1 * (w - gs * mx * dx) - gf * 1 ^ 2 * dx ^ 2 / 2 - gf * 1 * (1 - 1) * tx ^ 2 - (0 * (w - gs * mx * dx) - gf * 0 ^ 2 * dx ^ 2 / 2 - gf * 0 * (1 - 0) * tx ^ 2) = w - gs * mx * dx - gf * dx ^ 2 / 2 := by
  ring

end LinearResponseAndStateSpecificSolvent
